import Mathlib

/-!
# Splitting of the trap-capacitance peak of amphoteric interface centres

Identical, independent centres at the interface between silicon and its gate dielectric have a nondegenerate positive, a spin-doublet neutral and a nondegenerate negative charge state. They are in equilibrium at temperature T with electrons of Fermi level E_F. Their trap capacitance per area, divided by q²N/(kT), is f = (1 + a·y)/(a + y)², where N is the number of centres per area and q the elementary charge. Here a = exp(U/(2kT)), with U the correlation energy, and y = cosh((E_F − E_m)/(kT)), with E_m the Fermi level of zero mean charge. For a > 2 the capacitance has two peaks, both at y = a − 2/a, and a minimum between them at E_F = E_m, where y = 1 and f = 1/(1 + a).
-/

open Real

namespace SplittingOfTheTrapCapacitancePeak

/-- The derivative of the reduced capacitance f with respect to y, at fixed a, is (a² − 2 − a·y)/(a + y)³. -/
theorem deriv_reduced_capacitance (a y : ℝ) (ha : 0 < a) (hy : 0 < y) :
    deriv (fun y ↦ (1 + a * y) / (a + y) ^ 2) y = (a ^ 2 - 2 - a * y) / (a + y) ^ 3 := by
  have hder : HasDerivAt (fun y ↦ (1 + a * y) / (a + y) ^ 2) _ y :=
    (((hasDerivAt_id' _).const_mul a).const_add 1).fun_div (((hasDerivAt_id' _).const_add a).fun_pow 2) (by positivity)
  rw [hder.deriv]
  field_simp
  ring

/-- At y = a − 2/a, the position of the split peaks, the reduced capacitance is a²/(4(a² − 1)). -/
theorem reduced_capacitance_at_split_peak (a : ℝ) (ha : 0 < a) (hne : (a + (a - 2 / a)) ^ 2 ≠ 0) (hne1 : 4 * (a ^ 2 - 1) ≠ 0) :
    (1 + a * (a - 2 / a)) / (a + (a - 2 / a)) ^ 2 = a ^ 2 / (4 * (a ^ 2 - 1)) := by
  grind

/-- The split-peak height a²/(4(a² − 1)) minus the central value 1/(1 + a) equals (a − 2)²/(4(a² − 1)). -/
theorem split_peak_height_sub_central_value (a : ℝ) (ha : 0 < a) (hne : 4 * (a ^ 2 - 1) ≠ 0) :
    a ^ 2 / (4 * (a ^ 2 - 1)) - 1 / (1 + a) = (a - 2) ^ 2 / (4 * (a ^ 2 - 1)) := by
  grind

end SplittingOfTheTrapCapacitancePeak
